import Mathlib

/-!
# Mean-field rigidity threshold of a covalent network with singly bonded atoms

A large three-dimensional covalent network has fixed bond lengths and angles and free dihedral angles. f1, f2, f3, f4 are the fractions of atoms with one, two, three, four bonds; ⟨r⟩ is the mean coordination. An atom with r bonds accounts for r/2 stretching constraints and 2r−3 bending constraints, except that singly bonded atoms have no bending constraint. The number of constraints per atom is n_c = (5/2)⟨r⟩−3+f1. In mean field, the rigidity threshold is n_c = 3; below it there are 3−n_c floppy modes per atom. Removing the singly bonded atoms leaves the skeleton, whose atoms are assumed to keep at least two bonds. In a Ge–Te–H model with assumed coordinations 4, 2, 1, x is the Ge fraction among Ge and Te atoms, and hy, equal to f1, is the H fraction among all atoms.
-/

open Real

namespace MeanFieldRigidityThresholdOfA

/-- The constraint counts 1/2, 2, 9/2 and 7 of atoms with one to four bonds, weighted by their fractions, add up to 5/2 times the mean coordination f1 + 2·f2 + 3·f3 + 4·f4, minus 3 times the sum of the fractions, plus f1. -/
theorem constraint_sum_for_one_to_four_bonds (f1 f2 f3 f4 : ℝ) (hf1 : 0 < f1) (hf2 : 0 < f2) (hf3 : 0 < f3) (hf4 : 0 < f4) :
    f1 / 2 + 2 * f2 + 9 / 2 * f3 + 7 * f4 = 5 / 2 * (f1 + 2 * f2 + 3 * f3 + 4 * f4) - 3 * (f1 + f2 + f3 + f4) + f1 := by
  ring

/-- At the mean coordination ⟨r⟩ = 12/5 − (2/5)·f1, the number of constraints per atom, (5/2)⟨r⟩ − 3 + f1, equals 3. -/
theorem three_constraints_per_atom_at_threshold_coordination (f1 : ℝ) (hf1 : 0 < f1) :
    5 / 2 * (12 / 5 - 2 / 5 * f1) - 3 + f1 = 3 := by
  ring

/-- A skeleton that holds the fraction 1 − f1 of the atoms at mean coordination 12/5, together with two bond ends for each singly bonded atom, gives the full network the mean coordination (12/5)(1 − f1) + 2·f1. This equals the threshold value 12/5 − (2/5)·f1. -/
theorem skeleton_threshold_gives_same_mean_coordination (f1 : ℝ) (hf1 : 0 < f1) :
    12 / 5 * (1 - f1) + 2 * f1 = 12 / 5 - 2 / 5 * f1 := by
  ring

/-- For the Ge–Te–H model with mean coordination ⟨r⟩ = (1 − hy)(2 + 2x) + hy, the expression 6 − (5/2)⟨r⟩ − hy for the floppy modes per atom below the threshold equals 1 − 5x + hy·(5x + 3/2). -/
theorem ge_te_h_floppy_mode_count_in_terms_of_composition (x hy : ℝ) (hx : 0 < x) (hhy : 0 < hy) :
    6 - 5 / 2 * ((1 - hy) * (2 + 2 * x) + hy) - hy = 1 - 5 * x + hy * (5 * x + 3 / 2) := by
  ring

end MeanFieldRigidityThresholdOfA
